import Mathlib

/-!
# Mott–Schottky curve of an n-type Schottky diode with the electron tail

A metal contact of area A on a thick n-type semiconductor depletes it of electrons. The donors, of uniform density N, are fully ionised, and the electrons follow Boltzmann statistics with a flat quasi-Fermi level. Holes, traps and interface charge are neglected, the barrier does not depend on voltage, and the capacitance C is the derivative of the stationary charge with respect to voltage.

The symbol u is the total band bending from bulk to contact, as a voltage divided by kT/q. Fu = u − 1 + exp(−u) is σ²/(2εNkT), with σ the semiconductor charge per area and ε the permittivity. g is 1/C² in units of 2kT/(q²εNA²). The expression 1 − exp(−u) is the net charge density at the contact in units of qN.
-/

open Real

namespace MottSchottkyCurveOfAnN

/-- For positive band bending, the scaled 1/C² differs from the straight line u − 1 by exp(−u)·(2u − 1 − (u − 1)·exp(−u))/(1 − exp(−u))². -/
theorem inverse_square_capacitance_sub_straight_line (u Fu g : ℝ) (hu : 0 < u) (hne : (1 - exp (-u)) ^ 2 ≠ 0) (eFu : Fu = u - 1 + exp (-u))
    (eg : g = Fu / (1 - exp (-u)) ^ 2) :
    g - (u - 1) = exp (-u) * (2 * u - 1 - (u - 1) * exp (-u)) / (1 - exp (-u)) ^ 2 := by
  subst eg eFu
  grind

/-- The slope of the scaled 1/C² with respect to the band bending u is 1/(1 − exp(−u)) − 2·Fu·exp(−u)/(1 − exp(−u))³. -/
theorem deriv_inverse_square_capacitance (u Fu : ℝ) (hu : 0 < u) (hne : (1 - exp (-u)) ^ 2 ≠ 0) (hne1 : 1 - exp (-u) ≠ 0)
    (hne2 : (1 - exp (-u)) ^ 3 ≠ 0) (eFu : Fu = u - 1 + exp (-u)) :
    deriv (fun u ↦ (u - 1 + exp (-u)) / (1 - exp (-u)) ^ 2) u = 1 / (1 - exp (-u)) - 2 * Fu * exp (-u) / (1 - exp (-u)) ^ 3 := by
  subst eFu
  have hder : HasDerivAt (fun u ↦ (u - 1 + exp (-u)) / (1 - exp (-u)) ^ 2) _ u :=
    (((hasDerivAt_id' _).sub_const 1).fun_add (hasDerivAt_id' _).fun_neg.exp).fun_div (((hasDerivAt_id' _).fun_neg.exp.const_sub 1).fun_pow 2) hne
  rw [hder.deriv]
  field_simp
  ring

/-- Twice the scaled squared charge Fu, minus the square of the scaled charge density at the contact, has the derivative 2(1 − exp(−u))² with respect to the band bending u. -/
theorem deriv_two_scaled_charge_sq_sub_density_sq (u : ℝ) (hu : 0 < u) :
    deriv (fun u ↦ 2 * (u - 1 + exp (-u)) - (1 - exp (-u)) ^ 2) u = 2 * (1 - exp (-u)) ^ 2 := by
  have hder : HasDerivAt (fun u ↦ 2 * (u - 1 + exp (-u)) - (1 - exp (-u)) ^ 2) _ u :=
    ((((hasDerivAt_id' _).sub_const 1).fun_add (hasDerivAt_id' _).fun_neg.exp).const_mul 2).fun_sub (((hasDerivAt_id' _).fun_neg.exp.const_sub 1).fun_pow 2)
  rw [hder.deriv]
  ring

/-- The square of the scaled charge density at the contact, minus 2·Fu·exp(−u), has the derivative 2·Fu·exp(−u) with respect to the band bending u. -/
theorem deriv_density_sq_sub_two_scaled_charge_sq_mul_exp (u Fu : ℝ) (hu : 0 < u) (eFu : Fu = u - 1 + exp (-u)) :
    deriv (fun u ↦ (1 - exp (-u)) ^ 2 - 2 * (u - 1 + exp (-u)) * exp (-u)) u = 2 * Fu * exp (-u) := by
  subst eFu
  have hder : HasDerivAt (fun u ↦ (1 - exp (-u)) ^ 2 - 2 * (u - 1 + exp (-u)) * exp (-u)) _ u :=
    (((hasDerivAt_id' _).fun_neg.exp.const_sub 1).fun_pow 2).fun_sub (((((hasDerivAt_id' _).sub_const 1).fun_add (hasDerivAt_id' _).fun_neg.exp).const_mul 2).fun_mul (hasDerivAt_id' _).fun_neg.exp)
  rw [hder.deriv]
  ring

end MottSchottkyCurveOfAnN
